import Mathlib

/-!
# Cooling stress in a glass cylinder and first-order errors of the inferred glass parameters

A glass cylinder (radius Rs, thermal diffusivity Ds, expansion coefficient a, Young modulus Ey, Poisson ratio nu) cools steadily at rate qs, sets stress-free, then deforms elastically as its temperature equalises; t is time, r distance from the axis. dT is the position-dependent temperature change after setting, Ms = a·Ey/(1−nu), and szero the on-axis radial stress. sigr, sigt, sigz are the radial, tangential and axial stresses (tension positive), epsz the axial strain.

Viewed axially, two such cylinders differing in length by ellS differ in radial-minus-tangential optical path by slopeS·r²/Rs². A bar of width widthS across the beam, compressed by force forceS, shows path difference −barS. Cooling at rateS keeps the axis lagS warmer than the surface.

etas, etaB, etag, etaq, etaqT, etaTh, etaF are the relative errors of slopeS, barS, the polarimeter gain, qs, rateS, lagS, forceS respectively. Derivatives are in z, a factor scaling all errors, at z = 0.
-/

open Real

namespace CoolingStressInAGlassCylinder

/-- For the steady-cooling temperature profile −qs·t + qs·(Rs² − r²)/(4·Ds), the axis is warmer than the surface by qs·Rs²/(4·Ds) at every time t > 0. -/
theorem axis_surface_temperature_lag (Rs qs Ds t : ℝ) (hRs : 0 < Rs) (hqs : 0 < qs) (hDs : 0 < Ds) (ht : 0 < t) :
    (-qs) * t + qs * (Rs ^ 2 - 0 ^ 2) / (4 * Ds) - ((-qs) * t + qs * (Rs ^ 2 - Rs ^ 2) / (4 * Ds)) = qs * Rs ^ 2 / (4 * Ds) := by
  ring

/-- With dT = qs·r²/(4·Ds) and the given parabolic stresses of scale szero = Ms·qs·Rs²/(16·Ds), the axial strain from Hooke's law with thermal expansion has the same value at radius r as on the axis. -/
theorem axial_strain_equals_value_on_axis (r Rs qs Ds a Ey nu dT Ms szero sigr sigt sigz epsz : ℝ) (hr : 0 < r) (hRs : 0 < Rs)
    (hqs : 0 < qs) (hDs : 0 < Ds) (ha : 0 < a) (hEy : 0 < Ey) (hnu : 0 < nu)
    (hne : 1 - nu ≠ 0) (edT : dT = qs * r ^ 2 / (4 * Ds)) (eMs : Ms = a * Ey / (1 - nu))
    (eszero : szero = Ms * qs * Rs ^ 2 / (16 * Ds))
    (esigr : sigr = szero * (1 - r ^ 2 / Rs ^ 2))
    (esigt : sigt = szero * (1 - 3 * r ^ 2 / Rs ^ 2))
    (esigz : sigz = 2 * szero * (1 - 2 * r ^ 2 / Rs ^ 2))
    (eepsz : epsz = (sigz - nu * (sigr + sigt)) / Ey + a * dT) :
    epsz = (2 * (a * Ey / (1 - nu) * qs * Rs ^ 2 / (16 * Ds)) * (1 - 2 * 0 ^ 2 / Rs ^ 2) - nu * (a * Ey / (1 - nu) * qs * Rs ^ 2 / (16 * Ds) * (1 - 0 ^ 2 / Rs ^ 2) + a * Ey / (1 - nu) * qs * Rs ^ 2 / (16 * Ds) * (1 - 3 * 0 ^ 2 / Rs ^ 2))) / Ey + a * (qs * 0 ^ 2 / (4 * Ds)) := by
  subst eepsz esigz esigt esigr eszero eMs edT
  field_simp
  ring

/-- Errors in the slope, the polarimeter gain and the cooling rate give the inferred birefringence coefficient 8·slopeS/(qs·Rs²·ellS) the first-order relative error etas + etag − etaq. -/
theorem birefringence_coefficient_relative_error (Rs qs slopeS ellS etas etag etaq : ℝ) (hRs : 0 < Rs) (hqs : 0 < qs)
    (hslopeS : 0 < slopeS) (hellS : 0 < ellS)
    (hne : 8 * (slopeS * (1 + 0 * etas) * (1 + 0 * etag)) / (qs * (1 + 0 * etaq) * Rs ^ 2 * ellS) ≠ 0)
    (hne1 : qs * (1 + 0 * etaq) * Rs ^ 2 * ellS ≠ 0) :
    deriv (fun z ↦ 8 * (slopeS * (1 + z * etas) * (1 + z * etag)) / (qs * (1 + z * etaq) * Rs ^ 2 * ellS)) 0 / (8 * (slopeS * (1 + 0 * etas) * (1 + 0 * etag)) / (qs * (1 + 0 * etaq) * Rs ^ 2 * ellS)) = etas + etag - etaq := by
  have hder : HasDerivAt (fun z ↦ 8 * (slopeS * (1 + z * etas) * (1 + z * etag)) / (qs * (1 + z * etaq) * Rs ^ 2 * ellS)) _ 0 :=
    ((((((hasDerivAt_id' _).mul_const etas).const_add 1).const_mul slopeS).fun_mul (((hasDerivAt_id' _).mul_const etag).const_add 1)).const_mul 8).fun_div ((((((hasDerivAt_id' _).mul_const etaq).const_add 1).const_mul qs).mul_const (Rs ^ 2)).mul_const ellS) (by positivity)
  rw [hder.deriv]
  field_simp
  ring

/-- Errors in the bar reading, the polarimeter gain and the force give the inferred stress-optic coefficient widthS·barS/forceS the first-order relative error etaB + etag − etaF. -/
theorem stress_optic_coefficient_relative_error (barS widthS forceS etag etaB etaF : ℝ) (hbarS : 0 < barS) (hwidthS : 0 < widthS)
    (hforceS : 0 < forceS)
    (hne : widthS * barS * (1 + 0 * etaB) * (1 + 0 * etag) / (forceS * (1 + 0 * etaF)) ≠ 0)
    (hne1 : forceS * (1 + 0 * etaF) ≠ 0) :
    deriv (fun z ↦ widthS * barS * (1 + z * etaB) * (1 + z * etag) / (forceS * (1 + z * etaF))) 0 / (widthS * barS * (1 + 0 * etaB) * (1 + 0 * etag) / (forceS * (1 + 0 * etaF))) = etaB + etag - etaF := by
  have hder : HasDerivAt (fun z ↦ widthS * barS * (1 + z * etaB) * (1 + z * etag) / (forceS * (1 + z * etaF))) _ 0 :=
    (((((hasDerivAt_id' _).mul_const etaB).const_add 1).const_mul (widthS * barS)).fun_mul (((hasDerivAt_id' _).mul_const etag).const_add 1)).fun_div ((((hasDerivAt_id' _).mul_const etaF).const_add 1).const_mul forceS) (by positivity)
  rw [hder.deriv]
  field_simp
  ring

/-- Errors in the cooling rate and the temperature lag give the inferred thermal diffusivity rateS·Rs²/(4·lagS) the first-order relative error etaqT − etaTh. -/
theorem thermal_diffusivity_relative_error (Rs rateS lagS etaqT etaTh : ℝ) (hRs : 0 < Rs) (hrateS : 0 < rateS) (hlagS : 0 < lagS)
    (hne : rateS * (1 + 0 * etaqT) * Rs ^ 2 / (4 * lagS * (1 + 0 * etaTh)) ≠ 0)
    (hne1 : 4 * lagS * (1 + 0 * etaTh) ≠ 0) :
    deriv (fun z ↦ rateS * (1 + z * etaqT) * Rs ^ 2 / (4 * lagS * (1 + z * etaTh))) 0 / (rateS * (1 + 0 * etaqT) * Rs ^ 2 / (4 * lagS * (1 + 0 * etaTh))) = etaqT - etaTh := by
  have hder : HasDerivAt (fun z ↦ rateS * (1 + z * etaqT) * Rs ^ 2 / (4 * lagS * (1 + z * etaTh))) _ 0 :=
    (((((hasDerivAt_id' _).mul_const etaqT).const_add 1).const_mul rateS).mul_const (Rs ^ 2)).fun_div ((((hasDerivAt_id' _).mul_const etaTh).const_add 1).const_mul (4 * lagS)) (by positivity)
  rw [hder.deriv]
  field_simp
  ring

end CoolingStressInAGlassCylinder
